import Mathlib

/-!
# Thermal transpiration through an orifice: a crossover model

A thin-walled circular orifice of radius a joins a cold chamber (temperature T_c, pressure p_c) to a closed hot vessel (T_h, p_h). Both hold the same dilute gas, and the net flow is zero. The model assumes that a viscous flux, taken from Sampson's law for creeping flow with cold-side gas properties, adds to the effusive flux. It gives the pressure ratio p_h/p_c = 1 + (q − 1)/(1 + qs).

Here q = √(T_h/T_c), and s = a/(3λ), where λ is the mean free path on the cold side. The variable e = T_h/T_c − 1 is the relative temperature difference, so that q = √(1 + e).
-/

open Real

namespace ThermalTranspirationThroughAnOrificeA

/-- With the pressure ratio p_h/p_c = 1 + (q − 1)/(1 + qs), the net effusive flux and the viscous flux through the orifice add up to zero. -/
theorem pressure_ratio_satisfies_zero_flow (q s : ℝ) (hq : 0 < q) (hs : 0 < s) :
    1 - (1 + (q - 1) / (1 + q * s)) / q + s * (1 - (1 + (q - 1) / (1 + q * s))) = 0 := by
  field_simp
  ring

/-- At fixed s, the derivative of the model's pressure ratio p_h/p_c with respect to the relative temperature difference e, taken at equal temperatures (e = 0), is 1/(2(1 + s)). -/
theorem deriv_pressure_ratio_at_equal_temperatures (s : ℝ) (hs : 0 < s) (hne : 1 + √(1 + 0) * s ≠ 0) :
    deriv (fun e ↦ 1 + (√(1 + e) - 1) / (1 + √(1 + e) * s)) 0 = 1 / (2 * (1 + s)) := by
  have hder : HasDerivAt (fun e ↦ 1 + (√(1 + e) - 1) / (1 + √(1 + e) * s)) _ 0 :=
    (((((hasDerivAt_id' _).const_add 1).sqrt (by positivity)).sub_const 1).fun_div (((((hasDerivAt_id' _).const_add 1).sqrt (by positivity)).mul_const s).const_add 1) (by positivity)).const_add 1
  rw [hder.deriv]
  field_simp
  ring

end ThermalTranspirationThroughAnOrificeA
